import Mathlib

/-!
# Conduction-band non-parabolicity from donor transition energies

A model donor in GaN has an isotropic, non-parabolic conduction band E(1 + al·E) = T. Here E is the energy above the band edge, al is the non-parabolicity coefficient, and T = ħ²k²/(2m*), with wave number k and band-edge effective mass m*.

The donor has a Coulomb potential, and the band correction −al·T² is treated to first order. The energies of the transitions 1s→2s and 1s→2p are s and p. From them follow qz = 3/2·(p − s) and the effective Rydberg Rz = 4/3·s − 67/12·qz, and the non-parabolicity coefficient is qz/Rz². The variable t is an error that raises p to p + t and lowers s to s − t; qz and Rz are the values at t = 0.
-/

open Real

namespace ConductionBandNonParabolicityFromDonor

/-- For a positive non-parabolicity coefficient, the band energy E = (√(1 + 4·al·T) − 1)/(2·al) has derivative 1 with respect to T at the band edge, T = 0. -/
theorem deriv_band_energy_at_band_edge (al : ℝ) (hal : 0 < al) :
    deriv (fun T ↦ (√(1 + 4 * al * T) - 1) / (2 * al)) 0 = 1 := by
  have hder : HasDerivAt (fun T ↦ (√(1 + 4 * al * T) - 1) / (2 * al)) _ 0 :=
    (((((hasDerivAt_id' _).const_mul (4 * al)).const_add 1).sqrt (by positivity)).sub_const 1).div_const (2 * al)
  rw [hder.deriv]
  grind

/-- When the 1s→2p energy is raised and the 1s→2s energy lowered by the same error t, the non-parabolicity coefficient inferred from them has the relative rate of change 3/qz + 2·(4/3 + 67/4)/Rz with respect to t at t = 0. -/
theorem relative_sensitivity_of_nonparabolicity_to_opposite_errors (s p qz Rz : ℝ) (hs : 0 < s) (hp : 0 < p)
    (hne : 3 / 2 * (p + 0 - (s - 0)) / (4 / 3 * (s - 0) - 67 / 12 * (3 / 2 * (p + 0 - (s - 0)))) ^ 2 ≠ 0)
    (hne1 : (4 / 3 * (s - 0) - 67 / 12 * (3 / 2 * (p + 0 - (s - 0)))) ^ 2 ≠ 0)
    (hne2 : qz ≠ 0) (hne3 : Rz ≠ 0) (eqz : qz = 3 / 2 * (p - s))
    (eRz : Rz = 4 / 3 * s - 67 / 12 * qz) :
    deriv (fun t ↦ 3 / 2 * (p + t - (s - t)) / (4 / 3 * (s - t) - 67 / 12 * (3 / 2 * (p + t - (s - t)))) ^ 2) 0 / (3 / 2 * (p + 0 - (s - 0)) / (4 / 3 * (s - 0) - 67 / 12 * (3 / 2 * (p + 0 - (s - 0)))) ^ 2) = 3 / qz + 2 * (4 / 3 + 67 / 4) / Rz := by
  subst eRz eqz
  have hder : HasDerivAt (fun t ↦ 3 / 2 * (p + t - (s - t)) / (4 / 3 * (s - t) - 67 / 12 * (3 / 2 * (p + t - (s - t)))) ^ 2) _ 0 :=
    ((((hasDerivAt_id' _).const_add p).fun_sub ((hasDerivAt_id' _).const_sub s)).const_mul (3 / 2)).fun_div (((((hasDerivAt_id' _).const_sub s).const_mul (4 / 3)).fun_sub (((((hasDerivAt_id' _).const_add p).fun_sub ((hasDerivAt_id' _).const_sub s)).const_mul (3 / 2)).const_mul (67 / 12))).fun_pow 2) (by positivity)
  rw [hder.deriv]
  grind

end ConductionBandNonParabolicityFromDonor
